import Mathlib

/-!
# Threshold shift of a charge-trap cell under incremental gate pulses

In a SONOS stack, stored electrons form a sheet at oxide-equivalent distances xs from the channel and xg from the gate; Ts = xs + xg, and ep is the oxide permittivity. The surface potential is fixed. Pulse n applies the stack voltage V = Fs·Ts + n·dv, where dv is the voltage step and Fs the common onset field of both barriers. At threshold shift z, the oxide-equivalent tunnel field is (V − z)/Ts, and the blocking field is larger by z/xg. Both barriers conduct, with current densities ga·(tunnel field − Fs) into the sheet and gc·(blocking field − Fs) out of it. The net current is fully trapped, so dz/dt is xg/ep times the net current density. The model's plateau slope of threshold versus gate voltage is ssym = (ga − gc)·xg/(ga·xg + gc·xs), and its time constant is tsym = ep·Ts/(ga·xg + gc·xs).
-/

open Real

namespace ThresholdShiftOfAChargeTrap

/-- During pulse n, xg/ep times the difference of the tunnel and blocking current densities, which is the rate of change of the threshold shift z, equals (ssym·n·dv − z)/tsym. -/
theorem threshold_shift_rate_has_relaxation_form (xs xg ep ga gc Fs dv z n Ts ssym tsym : ℝ) (hxs : 0 < xs) (hxg : 0 < xg) (hep : 0 < ep)
    (hga : 0 < ga) (hgc : 0 < gc) (hFs : 0 < Fs) (hdv : 0 < dv) (hz : 0 < z) (hn : 0 < n)
    (eTs : Ts = xs + xg) (essym : ssym = (ga - gc) * xg / (ga * xg + gc * xs))
    (etsym : tsym = ep * Ts / (ga * xg + gc * xs)) :
    xg / ep * (ga * ((Fs * Ts + n * dv - z) / (xs + xg) - Fs) - gc * ((Fs * Ts + n * dv - z) / (xs + xg) + z / xg - Fs)) = (ssym * n * dv - z) / tsym := by
  subst etsym essym eTs
  field_simp
  ring

/-- For unequal barrier conductances ga and gc, the plateau slope ssym equals the reciprocal of 1 + (Ts/xg)·gc/(ga − gc). -/
theorem plateau_slope_in_terms_of_barrier_conductances (xs xg ga gc Ts ssym : ℝ) (hxs : 0 < xs) (hxg : 0 < xg) (hga : 0 < ga) (hgc : 0 < gc)
    (hne : 1 + Ts / xg * gc / (ga - gc) ≠ 0) (hne1 : ga - gc ≠ 0) (eTs : Ts = xs + xg)
    (essym : ssym = (ga - gc) * xg / (ga * xg + gc * xs)) :
    ssym = 1 / (1 + Ts / xg * gc / (ga - gc)) := by
  subst essym eTs
  grind

end ThresholdShiftOfAChargeTrap
